import Mathlib

/-!
# Smoothing a rippled tantalum film with argon clusters: effect of scale errors

Argon clusters at normal incidence smooth a sinusoidal relief on a tantalum film. Fluence is the number of clusters per horizontal area. Volume times displacement, summed for one cluster, is −m times the local slope. With moved volume conserved, the amplitude decays exponentially with fluence, at the rate 4π²m/(wavelength)².

True lengths are l times their readings, and true fluences are g times theirs. A relief with wavelength reading w decays at the rate s per unit of fluence reading, which gives m = l²w²s/(4π²g). W is the wavelength reading of a target relief. A second measured relief, with 3/2 times the wavelength of the first, decays at the rate v per unit of fluence reading. If the rate varies as (wavelength)⁻ⁿ, then n = ln(s/v)/ln(3/2).
-/

open Real

namespace SmoothingARippledTantalumFilmWith

/-- To first order, a small relative change in the length scale factor l changes the inferred m by twice that relative amount. -/
theorem moment_sensitivity_to_length_scale (g l s w : ℝ) (hg : 0 < g) (hl : 0 < l) (hs : 0 < s) (hw : 0 < w) :
    l * deriv (fun l ↦ l ^ 2 * w ^ 2 * s / (4 * π ^ 2 * g)) l = 2 * l ^ 2 * w ^ 2 * s / (4 * π ^ 2 * g) := by
  have hder : HasDerivAt (fun l ↦ l ^ 2 * w ^ 2 * s / (4 * π ^ 2 * g)) _ l :=
    ((((hasDerivAt_id' _).fun_pow 2).mul_const (w ^ 2)).mul_const s).div_const (4 * π ^ 2 * g)
  rw [hder.deriv]
  ring

/-- To first order, a small relative change in the fluence scale factor g changes the inferred m by the same relative amount in the opposite direction. -/
theorem moment_sensitivity_to_fluence_scale (g l s w : ℝ) (hg : 0 < g) (hl : 0 < l) (hs : 0 < s) (hw : 0 < w) :
    g * deriv (fun g ↦ l ^ 2 * w ^ 2 * s / (4 * π ^ 2 * g)) g = (-l ^ 2) * w ^ 2 * s / (4 * π ^ 2 * g) := by
  have hder : HasDerivAt (fun g ↦ l ^ 2 * w ^ 2 * s / (4 * π ^ 2 * g)) _ g :=
    (hasDerivAt_const _ (l ^ 2 * w ^ 2 * s)).fun_div ((hasDerivAt_id' _).const_mul (4 * π ^ 2)) (by positivity)
  rw [hder.deriv]
  field_simp
  ring

/-- To first order, a small relative change in the decay rate s changes the wavelength exponent n by that relative change divided by ln(3/2). -/
theorem wavelength_exponent_sensitivity_to_decay_rate (s v : ℝ) (hs : 0 < s) (hv : 0 < v) (hne : log (3 / 2) ≠ 0) :
    s * deriv (fun s ↦ log (s / v) / log (3 / 2)) s = 1 / log (3 / 2) := by
  have hder : HasDerivAt (fun s ↦ log (s / v) / log (3 / 2)) _ s :=
    (((hasDerivAt_id' _).div_const v).log (by positivity)).div_const (log (3 / 2))
  rw [hder.deriv]
  field_simp

/-- The fluence that lowers the target relief by a factor e, as read on the same meter, is W²/(w²s), whatever the scale factors l and g are. -/
theorem e_fold_fluence_reading_independent_of_scales (g l s w W : ℝ) (hg : 0 < g) (hl : 0 < l) (hs : 0 < s) (hw : 0 < w) (hW : 0 < W) :
    (l * W) ^ 2 / (4 * π ^ 2 * (l ^ 2 * w ^ 2 * s / (4 * π ^ 2 * g))) / g = W ^ 2 / (w ^ 2 * s) := by
  field_simp

end SmoothingARippledTantalumFilmWith
